import Mathlib

/-!
# Magnetic anisotropy of a three-electron d-orbital model site

A model site of a tetragonal magnet holds three electrons in the x²−y² and xy orbitals, with crystal-field splitting 2a, exchange splitting 2b and spin–orbit term x l·σ/2. The magnetization makes the angle th with the c axis. Write rr = √(a² + x²cos²th), ww = √(a² + x²), and ep = √(a² + b² + x² + 2b·rr) for the highest level.

The following energies are taken as premises. At zero temperature the highest level is empty, the energy is −ep, and the anisotropy energy (energy at 90° minus energy at 0°) is K = b + ww − √((a + b)² + x²). For b → ∞ and thermal energy t = kT, the free energy is −2t ln cosh(rr/(2t)) plus a constant. Gth and Gt are the expressions for the angular derivatives of energy and free energy, respectively; the torque on the magnetization is their negative.
-/

open Real

namespace MagneticAnisotropyOfAThreeElectron

/-- For positive a, b, x and th, the derivative of the zero-temperature energy −ep with respect to the magnetization angle th is Gth = b x² sin th cos th/(rr·ep). -/
theorem ground_state_energy_angular_derivative (a b x th rr ep Gth : ℝ) (ha : 0 < a) (hb : 0 < b) (hx : 0 < x) (hth : 0 < th)
    (hne : rr * ep ≠ 0) (err : rr = √(a ^ 2 + x ^ 2 * (cos th) ^ 2))
    (eep : ep = √(a ^ 2 + b ^ 2 + x ^ 2 + 2 * b * rr))
    (eGth : Gth = b * x ^ 2 * sin th * cos th / (rr * ep)) :
    deriv (fun th ↦ -√(a ^ 2 + b ^ 2 + x ^ 2 + 2 * b * √(a ^ 2 + x ^ 2 * (cos th) ^ 2))) th = Gth := by
  subst eGth eep err
  have hder : HasDerivAt (fun th ↦ -√(a ^ 2 + b ^ 2 + x ^ 2 + 2 * b * √(a ^ 2 + x ^ 2 * (cos th) ^ 2))) _ th :=
    ((((((((hasDerivAt_id' _).cos.fun_pow 2).const_mul (x ^ 2)).const_add (a ^ 2)).sqrt (by positivity)).const_mul (2 * b)).const_add (a ^ 2 + b ^ 2 + x ^ 2)).sqrt (by positivity)).fun_neg
  rw [hder.deriv]
  ring

/-- For positive a and x, the derivative of the zero-temperature anisotropy energy K with respect to b, half the exchange splitting, is (ww − a)/ww at b = 0. -/
theorem anisotropy_slope_at_zero_exchange (a x ww : ℝ) (ha : 0 < a) (hx : 0 < x) (eww : ww = √(a ^ 2 + x ^ 2)) :
    deriv (fun b ↦ b + √(a ^ 2 + x ^ 2) - √((a + b) ^ 2 + x ^ 2)) 0 = (ww - a) / ww := by
  subst eww
  have hder : HasDerivAt (fun b ↦ b + √(a ^ 2 + x ^ 2) - √((a + b) ^ 2 + x ^ 2)) _ 0 :=
    ((hasDerivAt_id' _).add_const (√(a ^ 2 + x ^ 2))).fun_sub (((((hasDerivAt_id' _).const_add a).fun_pow 2).add_const (x ^ 2)).sqrt (by positivity))
  rw [hder.deriv]
  field_simp
  ring

/-- For positive b and x, the derivative of the zero-temperature anisotropy energy K with respect to a, half the crystal-field splitting, is −b/√(b² + x²) at a = 0. -/
theorem anisotropy_slope_at_zero_crystal_field (b x : ℝ) (hb : 0 < b) (hx : 0 < x) :
    deriv (fun a ↦ b + √(a ^ 2 + x ^ 2) - √((a + b) ^ 2 + x ^ 2)) 0 = (-b) / √(b ^ 2 + x ^ 2) := by
  have hder : HasDerivAt (fun a ↦ b + √(a ^ 2 + x ^ 2) - √((a + b) ^ 2 + x ^ 2)) _ 0 :=
    (((((hasDerivAt_id' _).fun_pow 2).add_const (x ^ 2)).sqrt (by positivity)).const_add b).fun_sub (((((hasDerivAt_id' _).add_const b).fun_pow 2).add_const (x ^ 2)).sqrt (by positivity))
  rw [hder.deriv]
  ring

/-- For positive a, x, t and th, the derivative of the strong-exchange free energy −2t ln cosh(rr/(2t)) with respect to the magnetization angle th is Gt = x² sin th cos th tanh(rr/(2t))/rr. -/
theorem strong_exchange_free_energy_angular_derivative (a x t th rr Gt : ℝ) (ha : 0 < a) (hx : 0 < x) (ht : 0 < t) (hth : 0 < th) (hne : rr ≠ 0)
    (err : rr = √(a ^ 2 + x ^ 2 * (cos th) ^ 2))
    (eGt : Gt = x ^ 2 * sin th * cos th * tanh (rr / (2 * t)) / rr) :
    deriv (fun th ↦ (-2) * t * log (cosh (√(a ^ 2 + x ^ 2 * (cos th) ^ 2) / (2 * t)))) th = Gt := by
  subst eGt err
  have hder : HasDerivAt (fun th ↦ (-2) * t * log (cosh (√(a ^ 2 + x ^ 2 * (cos th) ^ 2) / (2 * t)))) _ th :=
    (((((((hasDerivAt_id' _).cos.fun_pow 2).const_mul (x ^ 2)).const_add (a ^ 2)).sqrt (by positivity)).div_const (2 * t)).cosh.log (by positivity)).const_mul ((-2) * t)
  rw [hder.deriv]
  simp only [Real.sinh_eq, Real.cosh_eq, Real.tanh_eq_sinh_div_cosh]
  field_simp
  ring

end MagneticAnisotropyOfAThreeElectron
